import Mathlib

/-!
# Mean electron yield of a uniform-splitting ionisation cascade

An electron with energy above the ionisation energy I always ionises, losing I; the remainder is split uniformly at random between two electrons. Electrons at or below I ionise no further. For starting energy x in units of I (u or v in the theorems), the mean final electron number n(x) is 1 for x ≤ 1 and 2S(x−1)/(x−1) for x > 1, where S(x) = ∫[0→x] n(y) dy. For integer k ≥ 3, the factor p(x) = (x²−k²)/(x²−1) controls how much n(x)/(x+1) varies between k and k+1. The Laplace transform of n(x+1), with variable s, is G(s) = 1/s + (∫[s→∞] w(t) dt)/(s²w(s)), where w(s) = exp(−2∫[0→s] (1−exp(−t))/t dt). J = ∫[0→∞] w(t) dt is the limit of n(x)/(x+1) and equals Rényi's parking constant. log is the natural logarithm.
-/

open Real

namespace MeanElectronYieldOfAUniform

/-- For a starting energy u between 2 and 3, the direct count of two electrons plus twice the probability (u−2)/(u−1) that a given one ionises again equals (4u−6)/(u−1), the expression for the mean yield. -/
theorem direct_count_eq_yield_between_two_and_three (u : ℝ) (hu : 0 < u) (hne : u - 1 ≠ 0) :
    2 + 2 * (u - 2) / (u - 1) = (4 * u - 6) / (u - 1) := by
  field_simp
  ring

/-- The derivative of 4u − 5 − 2 log(u−1), the expression for S between 2 and 3, is (4u−6)/(u−1), the expression for the mean yield there. -/
theorem deriv_running_integral_eq_yield_between_two_and_three (u : ℝ) (hu : 0 < u) (hne : u - 1 ≠ 0) :
    deriv (fun u ↦ 4 * u - 5 - 2 * log (u - 1)) u = (4 * u - 6) / (u - 1) := by
  have hder : HasDerivAt (fun u ↦ 4 * u - 5 - 2 * log (u - 1)) _ u :=
    (((hasDerivAt_id' _).const_mul 4).sub_const 5).fun_sub ((((hasDerivAt_id' _).sub_const 1).log hne).const_mul 2)
  rw [hder.deriv]
  field_simp
  ring

/-- Inserting S(x) = 4x − 5 − 2 log(x−1) into 2S(v−1)/(v−1) gives (8v − 18 − 4 log(v−2))/(v−1), the expression for the mean yield at starting energies v between 3 and 4. -/
theorem recursion_gives_yield_between_three_and_four (v : ℝ) (hv : 0 < v) (hne : v - 1 ≠ 0) :
    2 * (4 * (v - 1) - 5 - 2 * log (v - 1 - 1)) / (v - 1) = (8 * v - 18 - 4 * log (v - 2)) / (v - 1) := by
  ring

/-- At the upper end x = k+1 of the unit interval, the factor p(x) = (x²−k²)/(x²−1) equals (2k+1)/(k(k+2)). -/
theorem contraction_factor_at_interval_end (k : ℝ) (hk : 0 < k) (hne : (k + 1) ^ 2 - 1 ≠ 0) :
    ((k + 1) ^ 2 - k ^ 2) / ((k + 1) ^ 2 - 1) = (2 * k + 1) / (k * (k + 2)) := by
  ring

/-- With 1/w(s) and the integral of w from s to ∞ replaced by their first-order forms for small s, 1 + 2s and J − s, the expression for G(s) equals J/s² + 2J/s − 2. -/
theorem laplace_transform_with_first_order_factors (s J : ℝ) (hs : 0 < s) (hJ : 0 < J) :
    1 / s + (1 + 2 * s) * (J - s) / s ^ 2 = J / s ^ 2 + 2 * J / s - 2 := by
  field_simp
  ring

end MeanElectronYieldOfAUniform
